import Mathlib

/-!
# Two algebraic steps toward the 2S Bethe logarithm of a hydrogen-like ion

A nonrelativistic spinless electron is bound to an infinitely heavy point nucleus of charge Z, with Hamiltonian H and 2S energy E. Energies are in Z² hartree, momenta p in Z atomic units. For photon energy k, let P = ⟨2S|p·(H−E+k)⁻¹p|2S⟩ and t = 1/√(1+8k). The Bethe logarithm is −2 ln 2 + ∫₀¹ J dt, with J = (kP−1/4+2t²)/t³.

In the theorems, kt is k and g is 1−t². Pf is the closed form of P, taken as a premise. It contains Fs, which stands for the hypergeometric series ₂F₁(1,−2t;1−2t;z), z = ((1−t)/(1+t))², but enters only as a real number assumed positive. Uf is the closed form of the remainder after subtracting from P its two leading terms at large k. Jr is the rational part of J, obtained by keeping only the first three terms of the series.
-/

open Real

namespace TwoAlgebraicStepsTowardTheS

/-- For t > 0, g = 1 − t² ≠ 0, Fs > 0 and photon energy kt = g/(8t²), the closed form Pf of the Green function matrix element satisfies Pf − 1/(4kt) + 1/(4kt²) = Uf, where Uf = 64t⁵[4(1 − 4t²)Fs − (1 + t)²(2 − 5t)]/g⁴. -/
theorem green_function_remainder_closed_form (Fs t g Pf Uf kt : ℝ) (hFs : 0 < Fs) (ht : 0 < t) (hne : g ^ 2 ≠ 0) (hne1 : g ^ 4 ≠ 0)
    (hne2 : 4 * kt ≠ 0) (hne3 : 4 * kt ^ 2 ≠ 0) (eg : g = 1 - t ^ 2)
    (ePf : Pf = 2 * t ^ 2 * (1 + 23 * t ^ 2) / g ^ 2 + 64 * t ^ 4 * (1 - 4 * t ^ 2) * (4 * t * Fs - (1 + t) ^ 2) / g ^ 4)
    (eUf : Uf = 64 * t ^ 5 * (4 * (1 - 4 * t ^ 2) * Fs - (1 + t) ^ 2 * (2 - 5 * t)) / g ^ 4)
    (ekt : kt = g / (8 * t ^ 2)) :
    Pf - 1 / (4 * kt) + 1 / (4 * kt ^ 2) = Uf := by
  subst ekt eUf ePf eg
  field_simp
  ring

/-- For t > 0, the rational part Jr of the Bethe logarithm integrand, written in powers of 1/(1 + t), equals 2(8 + 11t − 9t² + 5t³ + t⁴)/(1 + t)⁵ − 32t(1 − 4t²)/(1 + t)⁷. -/
theorem integrand_rational_part_partial_fractions (t Jr : ℝ) (ht : 0 < t)
    (eJr : Jr = 2 * (1 / (1 + t) + 1 / (1 + t) ^ 2 - 18 / (1 + t) ^ 3 + 104 / (1 + t) ^ 4 - 208 / (1 + t) ^ 5 + 176 / (1 + t) ^ 6 - 48 / (1 + t) ^ 7)) :
    Jr = 2 * (8 + 11 * t - 9 * t ^ 2 + 5 * t ^ 3 + t ^ 4) / (1 + t) ^ 5 - 32 * t * (1 - 4 * t ^ 2) / (1 + t) ^ 7 := by
  subst eJr
  field_simp
  ring

end TwoAlgebraicStepsTowardTheS
